import Mathlib

/-!
# Surface groove and speed of a steadily migrating grain boundary in a film

A grain boundary in a film of thickness h migrates steadily at speed v, dragging a groove on each face. The grooves evolve by surface diffusion alone, with coefficient B, and k = (v/B)^(1/3) is their inverse width. Energies are isotropic, and m = γ_b/γ_s, the ratio of boundary energy to surface energy, is small.

With ξ the position relative to the groove root, the surface height is −m/(3k)·exp(kξ) behind the root (ξ < 0) and −2m/(3k)·exp(−kξ/2)·cos(√3·kξ/2 + π/3) ahead of it (ξ > 0).

The boundary moves by curvature, with steady speed v = K(1/r − 1/rs). Here K is the mobility times γ_b, r is the in-plane radius of curvature, and rs = 3h/m is the threshold radius below which steady migration is possible. The profile and the speed law are taken as given.
-/

open Real

namespace SurfaceGrooveAndSpeedOfA

/-- For positive k and m, the expressions for the surface height ahead of and behind the groove root take the same value at the root, ξ = 0. -/
theorem groove_profile_branches_agree_at_root (k m : ℝ) (hk : 0 < k) (hm : 0 < m) :
    (-2) * m / (3 * k) * exp ((-k) * 0 / 2) * cos (√3 * k * 0 / 2 + π / 3) = (-m) / (3 * k) * exp (k * 0) := by
  simp
  ring

/-- For positive radii r ≠ rs, minus the derivative of v/K = 1/r − 1/rs with respect to r, divided by v/K itself, equals 1/(r(1 − r/rs)). -/
theorem relative_decrease_of_steady_speed_with_radius (r rs : ℝ) (hr : 0 < r) (hrs : 0 < rs) (hne : 1 / r - 1 / rs ≠ 0)
    (hne1 : r * (1 - r / rs) ≠ 0) :
    (-deriv (fun r ↦ 1 / r - 1 / rs) r) / (1 / r - 1 / rs) = 1 / (r * (1 - r / rs)) := by
  have hder : HasDerivAt (fun r ↦ 1 / r - 1 / rs) _ r :=
    ((hasDerivAt_const _ 1).fun_div (hasDerivAt_id' _) (by positivity)).sub_const (1 / rs)
  rw [hder.deriv]
  field_simp
  ring

end SurfaceGrooveAndSpeedOfA
